import Mathlib

/-!
# Lineshape of a spin qubit with a two-state jumping frequency

An interface trap shifts the angular frequency of a silicon spin qubit by ±D. The trap jumps instantaneously at rate k in each direction, as a stationary Markov process independent of the qubit state; there is no other noise. The resulting unit-area lineshape, taken here as given, is I = 2kD²/(πN), with N = (w² − D²)² + 4k²w². Here w is the angular frequency measured from the unshifted resonance, and Nw is N at w. The dimensionless quantities are u = w/D, x = k/D and the scaled lineshape f. For slow switching (k < D), Om = √(D² − k²) is the beat frequency of the averaged coherence. For fast switching (k > D), ga and gb are its two decay rates k ∓ √(k² − D²), so ga·gb = D² and ga + gb = 2k. All variables are taken positive.
-/

open Real

namespace LineshapeOfASpinQubitWith

/-- Completing the square in w², the lineshape denominator N equals (w² − P)² + 4k²(D² − k²), where P = D² − 2k². -/
theorem lineshape_denominator_completed_square (k D w Nw : ℝ) (hk : 0 < k) (hD : 0 < D) (hw : 0 < w)
    (eNw : Nw = (w ^ 2 - D ^ 2) ^ 2 + 4 * k ^ 2 * w ^ 2) :
    Nw = (w ^ 2 - (D ^ 2 - 2 * k ^ 2)) ^ 2 + 4 * k ^ 2 * (D ^ 2 - k ^ 2) := by
  subst eNw
  ring

/-- At frequency w = uD and jump rate k = xD, the product D·I equals f = 2x/(π[(u² − 1)² + 4x²u²]), which depends only on u and x. -/
theorem lineshape_scaling_form (D u x f : ℝ) (hD : 0 < D) (hu : 0 < u) (hx : 0 < x)
    (hne : π * ((u ^ 2 - 1) ^ 2 + 4 * x ^ 2 * u ^ 2) ≠ 0)
    (hne1 : π * (((u * D) ^ 2 - D ^ 2) ^ 2 + 4 * (x * D) ^ 2 * (u * D) ^ 2) ≠ 0)
    (ef : f = 2 * x / (π * ((u ^ 2 - 1) ^ 2 + 4 * x ^ 2 * u ^ 2))) :
    D * (2 * (x * D) * D ^ 2 / (π * (((u * D) ^ 2 - D ^ 2) ^ 2 + 4 * (x * D) ^ 2 * (u * D) ^ 2))) = f := by
  subst ef
  field_simp

/-- With D = √(Om² + k²), the lineshape is k/(2π) times the sum of (2 − w/Om)/[k² + (w − Om)²] and its mirror image under w → −w. -/
theorem slow_switching_lineshape_partial_fractions (k w Om : ℝ) (hk : 0 < k) (hw : 0 < w) (hOm : 0 < Om)
    (hne : π * ((w ^ 2 - (√(Om ^ 2 + k ^ 2)) ^ 2) ^ 2 + 4 * k ^ 2 * w ^ 2) ≠ 0)
    (hne1 : k ^ 2 + (w - Om) ^ 2 ≠ 0) :
    2 * k * (√(Om ^ 2 + k ^ 2)) ^ 2 / (π * ((w ^ 2 - (√(Om ^ 2 + k ^ 2)) ^ 2) ^ 2 + 4 * k ^ 2 * w ^ 2)) = k / (2 * π) * ((2 - w / Om) / (k ^ 2 + (w - Om) ^ 2) + (2 + w / Om) / (k ^ 2 + (w + Om) ^ 2)) := by
  field_simp
  rw [Real.sq_sqrt (by positivity)]
  ring

/-- With D = √(ga·gb) and k = (ga + gb)/2, the lineshape denominator N factors as (w² + ga²)(w² + gb²). -/
theorem fast_switching_denominator_factorization (w ga gb : ℝ) (hw : 0 < w) (hga : 0 < ga) (hgb : 0 < gb) :
    (w ^ 2 - (√(ga * gb)) ^ 2) ^ 2 + 4 * ((ga + gb) / 2) ^ 2 * w ^ 2 = (w ^ 2 + ga ^ 2) * (w ^ 2 + gb ^ 2) := by
  rw [Real.sq_sqrt (by positivity)]
  ring

/-- At the jump rate k = D/√2, the lineshape denominator N reduces to w⁴ + D⁴. -/
theorem denominator_at_peak_merging_rate (D w : ℝ) (hD : 0 < D) (hw : 0 < w) :
    (w ^ 2 - D ^ 2) ^ 2 + 4 * (D / √2) ^ 2 * w ^ 2 = w ^ 4 + D ^ 4 := by
  field_simp
  rw [Real.sq_sqrt (by positivity)]
  ring

end LineshapeOfASpinQubitWith
